import Mathlib

/-!
# Flat-field correction of a pixel with two-level noise

A pixel's electron count in an image is divided by the sum of its counts in several flat-field exposures. S is the expected image count and K the expected flat sum. Each has a variance equal to its mean, modelled by two equally likely values: S ± √S for the image and K ± √K for the flat sum, with independent signs.

The four equally likely ratios of image count to flat sum are r1 (upper image value, upper flat value), r2 (upper, lower), r3 (lower, upper) and r4 (lower, lower); mean4 is their average. The relative fluctuations are ±1/√S for the image and ±1/√K for the flat sum. To first order, the relative deviation of the ratio from S/K is the image fluctuation minus the flat fluctuation.
-/

open Real

namespace FlatFieldCorrectionOfAPixel

/-- In the two-level model, the mean ratio of image count to flat sum is S/(K − 1). -/
theorem mean_ratio_eq_image_mean_div_flat_mean_sub_one (S K r1 r2 r3 r4 mean4 : ℝ) (hS : 0 < S) (hK : 0 < K) (hne : K - √K ≠ 0)
    (hne1 : K - 1 ≠ 0) (er1 : r1 = (S + √S) / (K + √K)) (er2 : r2 = (S + √S) / (K - √K))
    (er3 : r3 = (S - √S) / (K + √K)) (er4 : r4 = (S - √S) / (K - √K))
    (emean4 : mean4 = (r1 + r2 + r3 + r4) / 4) :
    mean4 = S / (K - 1) := by
  subst emean4 er4 er3 er2 er1
  grind

/-- The mean square of the difference between the relative fluctuations of the image and the flat sum is 1/S + 1/K. -/
theorem mean_sq_fluctuation_difference_eq_sum_of_relative_variances (S K : ℝ) (hS : 0 < S) (hK : 0 < K) :
    ((1 / √S - 1 / √K) ^ 2 + (1 / √S + 1 / √K) ^ 2) / 2 = 1 / S + 1 / K := by
  grind

end FlatFieldCorrectionOfAPixel
